import Mathlib

/-!
# The Hubbard correction for fractional occupations and the screened interaction

At zero temperature, an atomic shell exchanges electrons with a reservoir without hybridising. A density functional gives it the energy A+B·m+U·m²/2 at occupation m, with curvature U>0. At occupation k+lam (integer k, fraction lam), the required energy is the weighted mean of those at k and k+1. The Hubbard correction assigns U/2·lam·(1−lam) to each occupation-matrix eigenvalue lam. Where n, lam and x appear together, they are three such eigenvalues.

The screening theorem concerns a bcc lattice model (cubic lattice constant a) whose s band screens the d charge. Sq is the s density of states per site, both spins included. The Coulomb interaction at wave vector q≠0 is v = vq/(1−lam/2), where vq is a q-independent strength and lam/2 now means γ = cos(q₁a/2)·cos(q₂a/2)·cos(q₃a/2). Minimising the energy over the s charge gives the screened interaction v/(1+Sq·v).
-/

open Real

namespace TheHubbardCorrectionForFractionalOccupations

/-- The mean of the shell energies at k and k+1, with weights 1−lam and lam, exceeds the quadratic energy at k+lam by U/2·lam·(1−lam). This difference contains none of A, B and k. -/
theorem chord_minus_parabola_eq_hubbard_correction (U A B lam k : ℝ) (hU : 0 < U) (hA : 0 < A) (hB : 0 < B) (hlam : 0 < lam) :
    (1 - lam) * (A + B * k + U * k ^ 2 / 2) + lam * (A + B * (k + 1) + U * (k + 1) ^ 2 / 2) - (A + B * (k + lam) + U * (k + lam) ^ 2 / 2) = U / 2 * lam * (1 - lam) := by
  ring

/-- At lam = 1/2 the correction U/2·lam·(1−lam) equals U/8. -/
theorem hubbard_correction_at_half_occupation (U : ℝ) (hU : 0 < U) :
    U / 2 * (1 / 2) * (1 - 1 / 2) = U / 8 := by
  ring

/-- For three orbitals with occupations n, lam and x, the quadratic energy U/2·(n+lam+x)² plus their Hubbard corrections equals U/2 times the total occupation plus U times the sum of the products of occupations of different orbitals. No squared occupation remains. -/
theorem hubbard_correction_cancels_self_interaction_of_three_orbitals (U x n lam : ℝ) (hU : 0 < U) (hx : 0 < x) (hn : 0 < n) (hlam : 0 < lam) :
    U / 2 * (n + lam + x) ^ 2 + U / 2 * (n * (1 - n) + lam * (1 - lam) + x * (1 - x)) = U / 2 * (n + lam + x) + U * (n * lam + n * x + lam * x) := by
  ring

/-- With v = vq/(1−γ) and γ = lam/2 > 0, the screened interaction v/(1+Sq·v) equals vq/(1+Sq·vq−γ), provided the denominators are nonzero. -/
theorem screened_interaction_closed_form (Sq vq lam : ℝ) (hSq : 0 < Sq) (hvq : 0 < vq) (hlam : 0 < lam)
    (hne : 1 + Sq * vq / (1 - lam / 2) ≠ 0) (hne1 : 1 - lam / 2 ≠ 0)
    (hne2 : 1 + Sq * vq - lam / 2 ≠ 0) :
    vq / (1 - lam / 2) / (1 + Sq * vq / (1 - lam / 2)) = vq / (1 + Sq * vq - lam / 2) := by
  grind

end TheHubbardCorrectionForFractionalOccupations
